import Mathlib

/-!
# Open area and the mean height of plated gold bumps

Gold is plated at constant total current through openings in a resist on a wafer. The seed layer is flat, the resist walls are vertical, and the deposit is void-free and stays below the resist top. All current enters the openings, and current efficiency and molar volume are uniform and constant. Faraday's law then gives the area-weighted mean height as es·Js·ts·Vs/(ns·Fs·Sa). Here Sa is the total open area, Js the total current, ts the plating time, es the current efficiency, Vs the molar volume of the deposit, ns the number of electrons per atom and Fs the Faraday constant, all positive. If the openings print too large, the total open area grows by a factor 1 + x, where x > 0 is the relative area error. At unchanged charge the deposited volume is the same, so the mean height is divided by 1 + x.
-/

open Real

namespace OpenAreaAndTheMeanHeight

/-- With current, time and the other parameters fixed, the open area Sa times the derivative of the logarithm of the mean height with respect to Sa equals −1. -/
theorem log_sensitivity_of_mean_height_to_open_area_eq_neg_one (Sa Js ts es Vs ns Fs : ℝ) (hSa : 0 < Sa) (hJs : 0 < Js) (hts : 0 < ts) (hes : 0 < es)
    (hVs : 0 < Vs) (hns : 0 < ns) (hFs : 0 < Fs) :
    Sa * deriv (fun Sa ↦ log (es * Js * ts * Vs / (ns * Fs * Sa))) Sa = -1 := by
  have hder : HasDerivAt (fun Sa ↦ log (es * Js * ts * Vs / (ns * Fs * Sa))) _ Sa :=
    ((hasDerivAt_const _ (es * Js * ts * Vs)).fun_div ((hasDerivAt_id' _).const_mul (ns * Fs)) (by positivity)).log (by positivity)
  rw [hder.deriv]
  field_simp
  ring

/-- For a relative area error x > 0, the relative change in mean height, 1/(1 + x) − 1, equals the first-order term −x plus the remainder x²/(1 + x). -/
theorem relative_height_change_eq_first_order_term_plus_remainder (x : ℝ) (hx : 0 < x) :
    1 / (1 + x) - 1 = (-x) + x ^ 2 / (1 + x) := by
  field_simp
  ring

end OpenAreaAndTheMeanHeight
